import Mathlib

/-!
# Undercut of a silicon trench etched in cycles of Cl₂ and Ar ions

A long trench in silicon is etched through an inert mask in n cycles. In each cycle, Cl₂ first etches all exposed silicon by the distance a along the surface normal. Vertical Ar ions then lower the flat floor by b and remove nothing under the mask. The final floor depth is n(a + b).

The cavity under the mask is modelled as a union of discs centred on the vertical line through the mask edge. The disc with label s has its centre at depth s(a + b) and the radius a(n − s). Depths z are measured from the mask underside, and sstar is a particular label for depth z. The number k counts completed cycles and also labels the corresponding disc, p is the fraction of an ion step's removal already done, and zk is the contact depth of disc k with the straight wall, whose undercut at depth z is a(n(a + b) − z)/√(b(b + 2a)).
-/

open Real

namespace UndercutOfASiliconTrenchEtched

/-- During the ion step after k complete cycles, k + 1 isotropic steps are done. This number exceeds the floor depth divided by a + b by (1 − p)b/(a + b). -/
theorem isotropic_step_count_minus_steady_cycle_count_in_ion_step (a b k p : ℝ) (ha : 0 < a) (hb : 0 < b) (hk : 0 < k) (hp : 0 < p) :
    k + 1 - (k * (a + b) + a + p * b) / (a + b) = (1 - p) * b / (a + b) := by
  field_simp
  ring

/-- The squared horizontal reach of the discs at a fixed depth z has zero derivative with respect to the disc label s at s = sstar. -/
theorem deriv_squared_disc_reach_eq_zero_at_sstar (a b n z sstar : ℝ) (ha : 0 < a) (hb : 0 < b) (hn : 0 < n) (hz : 0 < z)
    (hne : (a + b) ^ 2 - a ^ 2 ≠ 0)
    (esstar : sstar = ((a + b) * z - n * a ^ 2) / ((a + b) ^ 2 - a ^ 2)) :
    deriv (fun s ↦ a ^ 2 * (n - s) ^ 2 - (z - s * (a + b)) ^ 2) sstar = 0 := by
  subst esstar
  have hder : HasDerivAt (fun s ↦ a ^ 2 * (n - s) ^ 2 - (z - s * (a + b)) ^ 2) _ (((a + b) * z - n * a ^ 2) / ((a + b) ^ 2 - a ^ 2)) :=
    ((((hasDerivAt_id' _).const_sub n).fun_pow 2).const_mul (a ^ 2)).fun_sub ((((hasDerivAt_id' _).mul_const (a + b)).const_sub z).fun_pow 2)
  rw [hder.deriv]
  field_simp
  ring

/-- At depth z, the squared horizontal reach of the disc with label sstar equals the squared undercut of the straight wall. -/
theorem squared_disc_reach_at_sstar_eq_squared_straight_wall_undercut (a b n z sstar : ℝ) (ha : 0 < a) (hb : 0 < b) (hn : 0 < n) (hz : 0 < z)
    (hne : (a + b) ^ 2 - a ^ 2 ≠ 0)
    (esstar : sstar = ((a + b) * z - n * a ^ 2) / ((a + b) ^ 2 - a ^ 2)) :
    a ^ 2 * (n - sstar) ^ 2 - (z - sstar * (a + b)) ^ 2 = a ^ 2 * (n * (a + b) - z) ^ 2 / (b * (b + 2 * a)) := by
  subst esstar
  field_simp
  ring

/-- At depth zk, the squared horizontal reach of the disc with label k equals the squared undercut of the straight wall. -/
theorem disc_k_meets_straight_wall_at_depth_zk (a b n k zk : ℝ) (ha : 0 < a) (hb : 0 < b) (hn : 0 < n) (hk : 0 < k)
    (ezk : zk = k * (a + b) + (n - k) * a ^ 2 / (a + b)) :
    (n - k) ^ 2 * a ^ 2 - (zk - k * (a + b)) ^ 2 = (n * (a + b) - zk) ^ 2 * a ^ 2 / (b * (b + 2 * a)) := by
  subst ezk
  field_simp
  ring

end UndercutOfASiliconTrenchEtched
